import Mathlib

/-!
# Square-root advance of interstitials through irreversible carbon traps

Self-interstitials enter a layer through its surface and diffuse with constant diffusivity Ds. The layer holds immobile carbon traps of uniform density CTs, initially empty, each able to hold one interstitial. Capture is irreversible, at the rate ks·C·(CTs − F) per unit volume, where ks is the capture coefficient, C the mobile density and F the filled-trap density; t is time. Css is the constant mobile density at the surface, except in the first theorem, where it is the coefficient of a trial density C = Css·t². For rapid capture and Css ≪ CTs, the traps fill behind a front at depth x₀ = √(2·Ds·Css·t/CTs), and C falls linearly from Css at the surface to zero at the front. The length ℓ = √(Ds/(ks·CTs)) is the diffusion length among empty traps, and τ = 1/(ks·Css) is the filling time of surface traps. All variables in the theorems are positive.
-/

open Real

namespace SquareRootAdvanceOfInterstitialsThrough

/-- For the trial mobile density C = Css·t², whose time integral is w = Css·t³/3, the filled-trap density F = CTs·(1 − exp(−ks·w)) satisfies the capture law dF/dt = ks·C·(CTs − F). -/
theorem trap_filling_satisfies_capture_law_for_quadratic_density (t Css CTs ks : ℝ) (ht : 0 < t) (hCss : 0 < Css) (hCTs : 0 < CTs) (hks : 0 < ks) :
    deriv (fun t ↦ CTs * (1 - exp ((-ks) * Css * t ^ 3 / 3))) t = ks * Css * t ^ 2 * (CTs - CTs * (1 - exp ((-ks) * Css * t ^ 3 / 3))) := by
  have hder : HasDerivAt (fun t ↦ CTs * (1 - exp ((-ks) * Css * t ^ 3 / 3))) _ t :=
    (((((hasDerivAt_id' _).fun_pow 3).const_mul ((-ks) * Css)).div_const 3).exp.const_sub 1).const_mul CTs
  rw [hder.deriv]
  ring

/-- The depth x₀ = √(2·Ds·Css·t/CTs) satisfies CTs·dx₀/dt = Ds·Css/x₀: the number of traps per unit area that the front passes per unit time equals the diffusive flux of the linear profile. -/
theorem square_root_depth_satisfies_front_balance (t Ds Css CTs : ℝ) (ht : 0 < t) (hDs : 0 < Ds) (hCss : 0 < Css) (hCTs : 0 < CTs) :
    CTs * deriv (fun t ↦ √(2 * Ds * Css * t / CTs)) t = Ds * Css / √(2 * Ds * Css * t / CTs) := by
  have hder : HasDerivAt (fun t ↦ √(2 * Ds * Css * t / CTs)) _ t :=
    (((hasDerivAt_id' _).const_mul (2 * Ds * Css)).div_const CTs).sqrt (by positivity)
  rw [hder.deriv]
  field_simp

/-- The ratio of x₀² = 2·Ds·Css·t/CTs to ℓ² = Ds/(ks·CTs) equals 2·t·ks·Css, that is, 2t/τ. -/
theorem squared_depth_over_diffusion_length_eq_twice_time_over_filling_time (t Ds Css CTs ks : ℝ) (ht : 0 < t) (hDs : 0 < Ds) (hCss : 0 < Css) (hCTs : 0 < CTs)
    (hks : 0 < ks) :
    2 * Ds * Css * t / CTs / (Ds / (ks * CTs)) = 2 * t * ks * Css := by
  field_simp

end SquareRootAdvanceOfInterstitialsThrough
